import Mathlib

/-!
# Film carry-over and depth lag in cyclic fluorocarbon etching

Each cycle deposits a fluorocarbon film of thickness d on an oxide. An ion activation then leaves a fraction q (0 < q < 1) of the film present and removes a fixed oxide depth per unit of film consumed. The run starts with residue s0. The steady film before activation is d/(1 − q), and the steady residue is q·d/(1 − q).

During an activation, film is consumed in proportion to its thickness, with rate constant g (cross-section times ion flux). H is the starting thickness and t the elapsed time. The reduced ion dose y is g times the activation duration, so q = exp(−y).

From a clean surface, the etched depth lags behind that of a run etching at the steady value throughout. In a long run this lag tends to n₀ = q/(1 − q) times the dose-independent steady etch per cycle.
-/

open Real

namespace FilmCarryOverAndDepthLag

/-- The film thickness H·exp(−g·t) has a time derivative equal to −g times that thickness. -/
theorem exponential_film_decay_satisfies_rate_law (g t H : ℝ) (hg : 0 < g) (ht : 0 < t) (hH : 0 < H) :
    deriv (fun t ↦ H * exp ((-g) * t)) t = (-g) * H * exp ((-g) * t) := by
  have hder : HasDerivAt (fun t ↦ H * exp ((-g) * t)) _ t :=
    ((hasDerivAt_id' _).const_mul (-g)).exp.const_mul H
  rw [hder.deriv]
  ring

/-- The steady film minus the difference between the steady residue and the starting residue equals s0 + d, the film before the first activation. -/
theorem first_film_from_steady_values (d s0 q : ℝ) (hd : 0 < d) (hs0 : 0 < s0) (hq : 0 < q) (hne : 1 - q ≠ 0) :
    d / (1 - q) - (q * d / (1 - q) - s0) = s0 + d := by
  field_simp
  ring

/-- For the surviving fraction q = exp(−y), the total lag in steady cycles, q/(1 − q), equals 1/(exp(y) − 1). -/
theorem lag_in_steady_cycles_in_terms_of_dose (y : ℝ) (hy : 0 < y) (hne : 1 - exp (-y) ≠ 0) (hne1 : exp y - 1 ≠ 0) :
    exp (-y) / (1 - exp (-y)) = 1 / (exp y - 1) := by
  simp only [Real.exp_add, Real.exp_sub, Real.exp_neg]
  field_simp

/-- Replacing q by q², as doubling the activation time does, multiplies the total lag in steady cycles, q/(1 − q), by q/(1 + q). -/
theorem lag_ratio_for_doubled_activation_time (q : ℝ) (hq : 0 < q) (hne : q / (1 - q) ≠ 0) (hne1 : 1 - q ^ 2 ≠ 0) (hne2 : 1 - q ≠ 0) :
    q ^ 2 / (1 - q ^ 2) / (q / (1 - q)) = q / (1 + q) := by
  field_simp
  ring

/-- With n₀ = q/(1 − q) the total lag in steady cycles, the ratio n₀/(1 + n₀) equals the surviving fraction q. -/
theorem surviving_fraction_from_lag_in_steady_cycles (q : ℝ) (hq : 0 < q) (hne : 1 + q / (1 - q) ≠ 0) (hne1 : 1 - q ≠ 0) :
    q / (1 - q) / (1 + q / (1 - q)) = q := by
  field_simp
  ring

end FilmCarryOverAndDepthLag
